import Mathlib

/-!
# Electron gas with contact repulsion: Stoner coupling and polarisation energy

Electrons in a parabolic band at zero temperature repel through a contact potential Uδ(r − r′), treated in the homogeneous Hartree–Fock approximation. Units have ħ = m = 1 (m: band mass). Nu and Nd count up and down electrons in a volume V. For the unpolarised gas, kk is the Fermi wave number, eF the kinetic Fermi energy, n3 and n2 the total densities in three and two dimensions, and Ns3 and Ns2 the densities of states at eF per spin and per volume or area. aa = U/(4π) is the three-dimensional Born scattering length. The coupling u is U times that density of states, z = (Nu − Nd)/(Nu + Nd) is the polarisation, and b = μ_B·B/eF is the reduced applied field, acting on spins only. In two dimensions the energy per electron, in units of eF, is f(z) = (1 + u)/2 + (1 − u)z²/2 − bz.
-/

open Real

namespace ElectronGasWithContactRepulsionStoner

/-- Half the difference between the (Nu + Nd)² direct terms and the Nu² + Nd² exchange terms equals Nu·Nd, the number of opposite-spin pairs. -/
theorem direct_minus_exchange_count_eq_opposite_spin_pairs (Nu Nd : ℝ) (hNu : 0 < Nu) (hNd : 0 < Nd) :
    ((Nu + Nd) ^ 2 - Nu ^ 2 - Nd ^ 2) / 2 = Nu * Nd := by
  ring

/-- In three dimensions, with n3 = kk³/(3π²) and eF = kk²/2, the ratio 3·n3/(4·eF) equals the density of states per spin Ns3 = kk/(2π²). -/
theorem density_of_states_from_density_and_fermi_energy_3d (kk Ns3 eF n3 : ℝ) (hkk : 0 < kk) (eNs3 : Ns3 = kk / (2 * π ^ 2)) (eeF : eF = kk ^ 2 / 2)
    (en3 : n3 = kk ^ 3 / (3 * π ^ 2)) :
    3 * n3 / (4 * eF) = Ns3 := by
  subst en3 eeF eNs3
  field_simp
  ring

/-- In two dimensions, with n2 = kk²/(2π) and eF = kk²/2, the ratio 2·n2/(4·eF) equals the density of states per spin Ns2 = 1/(2π). -/
theorem density_of_states_from_density_and_fermi_energy_2d (kk Ns2 eF n2 : ℝ) (hkk : 0 < kk) (eNs2 : Ns2 = 1 / (2 * π)) (eeF : eF = kk ^ 2 / 2)
    (en2 : n2 = kk ^ 2 / (2 * π)) :
    2 * n2 / (4 * eF) = Ns2 := by
  subst en2 eeF eNs2
  field_simp
  ring

/-- In three dimensions, with U = 4π·aa and Ns3 = kk/(2π²), the coupling U·Ns3 equals (2/π)·kk·aa. -/
theorem coupling_in_terms_of_scattering_length_3d (kk aa Ns3 : ℝ) (hkk : 0 < kk) (haa : 0 < aa) (eNs3 : Ns3 = kk / (2 * π ^ 2)) :
    4 * π * aa * Ns3 = 2 * kk * aa / π := by
  subst eNs3
  field_simp
  ring

/-- In two dimensions and zero field, the fully polarised gas has energy per electron f(1) = 1 in units of eF, for every positive coupling u. -/
theorem fully_polarised_energy_eq_fermi_energy_2d (u : ℝ) (hu : 0 < u) :
    (1 + u) / 2 + (1 - u) * 1 ^ 2 / 2 - 0 * 1 = 1 := by
  ring

/-- In two dimensions and zero field, the energy per electron of the fully polarised gas minus that of the unpolarised gas is f(1) − f(0) = (1 − u)/2, in units of eF. -/
theorem energy_difference_polarised_minus_unpolarised_2d (u : ℝ) (hu : 0 < u) :
    (1 + u) / 2 + (1 - u) * 1 ^ 2 / 2 - 0 * 1 - ((1 + u) / 2 + (1 - u) * 0 ^ 2 / 2 - 0 * 0) = (1 - u) / 2 := by
  ring

/-- For positive z, u and b, the derivative of the two-dimensional energy f with respect to the polarisation z is (1 − u)z − b. -/
theorem energy_derivative_in_polarisation_2d (z u b : ℝ) (hz : 0 < z) (hu : 0 < u) (hb : 0 < b) :
    deriv (fun z ↦ (1 + u) / 2 + (1 - u) * z ^ 2 / 2 - b * z) z = (1 - u) * z - b := by
  have hder : HasDerivAt (fun z ↦ (1 + u) / 2 + (1 - u) * z ^ 2 / 2 - b * z) _ z :=
    (((((hasDerivAt_id' _).fun_pow 2).const_mul (1 - u)).div_const 2).const_add ((1 + u) / 2)).fun_sub ((hasDerivAt_id' _).const_mul b)
  rw [hder.deriv]
  ring

end ElectronGasWithContactRepulsionStoner
